import Mathlib

/-!
# Noise temperature of a field-effect amplifier near the noise match and at the power match

A field-effect transistor amplifies small signals without feedback. Its input is a resistance rr in series with the gate-source capacitance Cgs. In the Pospieszalski model, rr (gate temperature Ta) and the output conductance gds (drain temperature Td) produce uncorrelated noise. At frequency f, the generator has resistance Rr, and Xx is its reactance minus 1/(2πf·Cgs). The noise temperature, taken as given, is an input term plus a drain term:

Tn = rr·Ta/Rr + bb·((Rr + rr)² + Xx²)/Rr.

Here bb = (f/fT)²·gds·Td, with fT the frequency of unit short-circuit current gain. The optimum generator resistance is Ro = √(rr² + rr·Ta/bb), and Tn exceeds its minimum by bb·((Rr − Ro)² + Xx²)/Rr. Further, ee = (f/fT)·√(rr·gds·Td/Ta), so bb = ee²·Ta/rr, and dd = ΔT/(2·bb), where ΔT is the allowed excess of Tn over its minimum.
-/

open Real

namespace NoiseTemperatureOfAFieldEffect

/-- With the input reactance cancelled (Xx = 0), the derivative of the drain term with respect to the generator resistance equals rr·Ta/Ro² at the optimum resistance Ro. -/
theorem drain_term_slope_at_optimum_resistance (rr Ta bb Ro : ℝ) (hrr : 0 < rr) (hTa : 0 < Ta) (hbb : 0 < bb)
    (eRo : Ro = √(rr ^ 2 + rr * Ta / bb)) :
    deriv (fun Rr ↦ bb * (Rr + rr) ^ 2 / Rr) Ro = rr * Ta / Ro ^ 2 := by
  subst eRo
  have hder : HasDerivAt (fun Rr ↦ bb * (Rr + rr) ^ 2 / Rr) _ (√(rr ^ 2 + rr * Ta / bb)) :=
    ((((hasDerivAt_id' _).add_const rr).fun_pow 2).const_mul bb).fun_div (hasDerivAt_id' _) (by positivity)
  rw [hder.deriv]
  grind

/-- At the power match (Rr = rr, Xx = 0), with bb written as ee²·Ta/rr, the input and drain terms add up to the noise temperature Ta·(1 + 4·ee²). -/
theorem noise_temperature_at_power_match (rr Ta ee : ℝ) (hrr : 0 < rr) (hTa : 0 < Ta) (hee : 0 < ee) :
    rr * Ta / rr + ee ^ 2 * Ta / rr * ((rr + rr) ^ 2 + 0 ^ 2) / rr = Ta * (1 + 4 * ee ^ 2) := by
  field_simp
  ring

/-- The expression (Rr − Ro)² + Xx² − 2·dd·Rr, which compares the excess noise temperature with its allowed value, equals the squared distance of (Rr, Xx) from the point (Ro + dd, 0) minus dd² + 2·dd·Ro. -/
theorem noise_tolerance_completed_square (Rr rr Ta bb dd Xx Ro : ℝ) (hRr : 0 < Rr) (hrr : 0 < rr) (hTa : 0 < Ta) (hbb : 0 < bb)
    (hdd : 0 < dd) (eRo : Ro = √(rr ^ 2 + rr * Ta / bb)) :
    (Rr - Ro) ^ 2 + Xx ^ 2 - 2 * dd * Rr = (Rr - Ro - dd) ^ 2 + Xx ^ 2 - (dd ^ 2 + 2 * dd * Ro) := by
  subst eRo
  ring

end NoiseTemperatureOfAFieldEffect
